import Mathlib

/-!
# Global-flux hopping probabilities for two losing and two gaining states

Trajectories carry an active diabatic state that can change by a random hop at most once per time step. All share the same quantum populations, the fraction on each state initially equals its population, and every hop is accepted. The global-flux rule sends hops from states losing population to states gaining it.

Here states 1 and 2 have populations r1 and r2 at the start of the step. The population changes of states 1 to 4 during the step are dl1 = −p, dl2 = −q, dl3 = (p + q)w and dl4 = (p + q)(1 − w). Thus p and q are the positive losses, p + q is the global flux, and w > 0 is the share gained by state 3; state 4 gains when w < 1. The rule gives the probabilities P13, P14, P23, P24 of hopping from i to j as Pij = (dlj/ri)·dli/(dl1 + dl2).
-/

open Real

namespace GlobalFluxHoppingProbabilitiesForTwo

/-- The fraction of the ensemble that hops in one step, r1(P13 + P14) + r2(P23 + P24), equals the combined population change dl3 + dl4 of states 3 and 4, which is the global flux. -/
theorem hopping_fraction_eq_global_flux (r1 r2 p q w dl1 dl2 dl3 P13 dl4 P14 P23 P24 : ℝ) (hr1 : 0 < r1) (hr2 : 0 < r2)
    (hp : 0 < p) (hq : 0 < q) (hw : 0 < w) (hne : dl1 + dl2 ≠ 0) (edl1 : dl1 = -p)
    (edl2 : dl2 = -q) (edl3 : dl3 = (p + q) * w)
    (eP13 : P13 = dl3 / r1 * (dl1 / (dl1 + dl2))) (edl4 : dl4 = (p + q) * (1 - w))
    (eP14 : P14 = dl4 / r1 * (dl1 / (dl1 + dl2)))
    (eP23 : P23 = dl3 / r2 * (dl2 / (dl1 + dl2)))
    (eP24 : P24 = dl4 / r2 * (dl2 / (dl1 + dl2))) :
    r1 * (P13 + P14) + r2 * (P23 + P24) = dl3 + dl4 := by
  subst eP24 eP23 eP14 edl4 eP13 edl3 edl2 edl1
  field_simp
  ring

/-- The total probability P13 + P14 of hopping out of state 1 equals that state's fractional population loss in the step, −dl1/r1. -/
theorem leaving_probability_eq_fractional_population_loss (r1 p q w dl1 dl2 dl3 P13 dl4 P14 : ℝ) (hr1 : 0 < r1) (hp : 0 < p) (hq : 0 < q)
    (hw : 0 < w) (hne : dl1 + dl2 ≠ 0) (edl1 : dl1 = -p) (edl2 : dl2 = -q)
    (edl3 : dl3 = (p + q) * w) (eP13 : P13 = dl3 / r1 * (dl1 / (dl1 + dl2)))
    (edl4 : dl4 = (p + q) * (1 - w)) (eP14 : P14 = dl4 / r1 * (dl1 / (dl1 + dl2))) :
    P13 + P14 = (-dl1) / r1 := by
  subst eP14 edl4 eP13 edl3 edl2 edl1
  field_simp
  ring

end GlobalFluxHoppingProbabilitiesForTwo
